import Mathlib

/-!
# Matching the two branches of the PZ81 correlation energy at rₛ = 1

The Perdew–Zunger (PZ81) correlation energy per electron ε of an unpolarised electron gas depends on the density parameter rₛ, written t (Hartree atomic units). Its low-density branch (t ≥ 1) is g/(1 + b1·√t + b2·t), and its high-density branch (t < 1) is a·ln t + b + Cs·t·ln t + Ds·t. The correlation potential is ε − (t/3)·dε/dt.

Here g, b1, b2, a, b stand for γ, β₁, β₂, A, B. The hypotheses take these five as positive, whereas the PZ81 values of γ and B are negative.

With Qs = 1 + b1 + b2 and Ms = b1/2 + b2, the low-density branch has value ep0s = g/Qs and t-derivative ep1s = −g·Ms/Qs² at t = 1. The remaining coefficients C and D are chosen as Cs = ep1s − ep0s − a + b and Ds = ep0s − b, sometimes written out in full.
-/

open Real

namespace MatchingTheTwoBranchesOfThe

/-- With the chosen coefficients C and D, the high-density and low-density branches of the correlation energy have the same value at rₛ = 1. -/
theorem energy_branches_agree_at_rs_one (g b1 b2 a b : ℝ) (hg : 0 < g) (hb1 : 0 < b1) (hb2 : 0 < b2) (ha : 0 < a) (hb : 0 < b) :
    a * log 1 + b + ((-g) * (b1 / 2 + b2) / (1 + b1 + b2) ^ 2 - g / (1 + b1 + b2) - a + b) * 1 * log 1 + (g / (1 + b1 + b2) - b) * 1 = g / (1 + b1 * √1 + b2 * 1) := by
  norm_num

/-- With the chosen coefficients C and D, the high-density and low-density branches of the correlation energy have the same derivative with respect to rₛ at rₛ = 1. -/
theorem energy_branch_slopes_agree_at_rs_one (g b1 b2 a b : ℝ) (hg : 0 < g) (hb1 : 0 < b1) (hb2 : 0 < b2) (ha : 0 < a) (hb : 0 < b) :
    deriv (fun t ↦ a * log t + b + ((-g) * (b1 / 2 + b2) / (1 + b1 + b2) ^ 2 - g / (1 + b1 + b2) - a + b) * t * log t + (g / (1 + b1 + b2) - b) * t) 1 = deriv (fun t ↦ g / (1 + b1 * √t + b2 * t)) 1 := by
  have hder1 : HasDerivAt (fun t ↦ a * log t + b + ((-g) * (b1 / 2 + b2) / (1 + b1 + b2) ^ 2 - g / (1 + b1 + b2) - a + b) * t * log t + (g / (1 + b1 + b2) - b) * t) _ 1 :=
    (((((hasDerivAt_id' _).log (by positivity)).const_mul a).add_const b).fun_add (((hasDerivAt_id' _).const_mul ((-g) * (b1 / 2 + b2) / (1 + b1 + b2) ^ 2 - g / (1 + b1 + b2) - a + b)).fun_mul ((hasDerivAt_id' _).log (by positivity)))).fun_add ((hasDerivAt_id' _).const_mul (g / (1 + b1 + b2) - b))
  have hder2 : HasDerivAt (fun t ↦ g / (1 + b1 * √t + b2 * t)) _ 1 :=
    (hasDerivAt_const _ g).fun_div (((((hasDerivAt_id' _).sqrt (by positivity)).const_mul b1).const_add 1).fun_add ((hasDerivAt_id' _).const_mul b2)) (by positivity)
  rw [hder1.deriv, hder2.deriv]
  simp
  ring

/-- With the chosen coefficients Cs and Ds, the low-density expression for the correlation potential, ε·(1 + 7·b1·√rₛ/6 + 4·b2·rₛ/3)/(1 + b1·√rₛ + b2·rₛ), evaluated at rₛ = 1, equals the high-density expression there, b − a/3 + (2·Ds − Cs)/3. -/
theorem potential_expressions_agree_at_rs_one (g b1 b2 a b Qs ep0s Ms ep1s Cs Ds : ℝ) (hg : 0 < g) (hb1 : 0 < b1) (hb2 : 0 < b2)
    (ha : 0 < a) (hb : 0 < b) (eQs : Qs = 1 + b1 + b2) (eep0s : ep0s = g / Qs)
    (eMs : Ms = b1 / 2 + b2) (eep1s : ep1s = (-g) * Ms / Qs ^ 2)
    (eCs : Cs = ep1s - ep0s - a + b) (eDs : Ds = ep0s - b) :
    g / (1 + b1 * √1 + b2 * 1) * (1 + 7 * b1 * √1 / 6 + 4 * b2 * 1 / 3) / (1 + b1 * √1 + b2 * 1) = b - a / 3 + (2 * Ds - Cs) / 3 := by
  subst eDs eCs eep1s eMs eep0s eQs
  field_simp
  ring

end MatchingTheTwoBranchesOfThe
